import Mathlib

/-!
# RC of parallel metal lines at fixed pitch: first-order width immunity at half pitch

Parallel metal lines of rectangular section, all of width w and thickness tt, stand at fixed pitch pp, so the gap between neighbours is pp − w. Their resistivity rho does not depend on width. Each line faces two neighbours and two conducting plates, one at distance hh above and one at distance hh below. Neighbours and plates stay at fixed potential, a single permittivity ep fills the space between conductors, and each facing pair of surfaces counts as a parallel-plate capacitor.

Per unit length, the resistance is then rho/(w·tt), the lateral capacitance to both neighbours is 2·ep·tt/(pp − w), and the vertical capacitance to both plates is 2·ep·w/hh. The lateral and vertical parts of RC are the resistance times the respective capacitance. At half pitch, w = pp/2, the lateral part equals 8·rho·ep/pp².
-/

open Real

namespace RcOfParallelMetalLinesAt

/-- Resistance times lateral capacitance, both per unit length, equals 2·rho·ep/(w·(pp − w)), which does not contain the thickness. -/
theorem lateral_rc_thickness_cancels (w pp tt rho ep : ℝ) (hw : 0 < w) (hpp : 0 < pp) (htt : 0 < tt) (hrho : 0 < rho)
    (hep : 0 < ep) (hne : pp - w ≠ 0) (hne1 : w * (pp - w) ≠ 0) :
    rho / (w * tt) * 2 * ep * tt / (pp - w) = 2 * rho * ep / (w * (pp - w)) := by
  field_simp

/-- Resistance times vertical capacitance, both per unit length, equals 2·rho·ep/(tt·hh), which does not contain the width. -/
theorem vertical_rc_width_cancels (w tt hh rho ep : ℝ) (hw : 0 < w) (htt : 0 < tt) (hhh : 0 < hh) (hrho : 0 < rho)
    (hep : 0 < ep) :
    rho / (w * tt) * 2 * ep * w / hh = 2 * rho * ep / (tt * hh) := by
  field_simp

/-- At fixed pitch, the factor 1/(w·(pp − w)) of the lateral part of RC has zero derivative with respect to the width w at w = pp/2. -/
theorem lateral_rc_width_factor_stationary_at_half_pitch (pp : ℝ) (hpp : 0 < pp) (hne : pp / 2 * (pp - pp / 2) ≠ 0) :
    deriv (fun w ↦ 1 / (w * (pp - w))) (pp / 2) = 0 := by
  have hder : HasDerivAt (fun w ↦ 1 / (w * (pp - w))) _ (pp / 2) :=
    (hasDerivAt_const _ 1).fun_div ((hasDerivAt_id' _).fun_mul ((hasDerivAt_id' _).const_sub pp)) (by positivity)
  rw [hder.deriv]
  ring

/-- The vertical part of RC divided by the lateral part at half pitch, 8·rho·ep/pp², equals pp²/(4·tt·hh). -/
theorem vertical_to_lateral_rc_ratio_at_half_pitch (pp tt hh rho ep : ℝ) (hpp : 0 < pp) (htt : 0 < tt) (hhh : 0 < hh) (hrho : 0 < rho)
    (hep : 0 < ep) :
    2 * rho * ep / (tt * hh) / (8 * rho * ep / pp ^ 2) = pp ^ 2 / (4 * tt * hh) := by
  field_simp
  ring

end RcOfParallelMetalLinesAt
